import Mathlib

/-!
# Redeposition profile on the sidewall of a sputter-etched trench

An infinitely long, straight trench has vertical walls and a flat floor of width w. The floor emits sputtered atoms with uniform flux density Γ by the cosine law. They fly straight without collisions and stick to a wall with probability s. Only first arrivals count, the walls are not sputtered, and the deposit does not alter the geometry.

The symbol z is the height above the floor, and ell = √(w² + z²) is the distance in the cross-section from the wall point at height z to the far corner of the floor. Reciprocity and sum rules for this triangle give the exchange length G(z) = (w + z − ell)/2, taken here as given: atoms stick to one wall below z at the rate sΓG(z) per unit trench length. The sticking flux density is j(z) = sΓ dG/dz, and fs = (1 − z/ell)/2 is its normalized value j/(sΓ).
-/

open Real

namespace RedepositionProfileOnTheSidewallOf

/-- For positive floor width w and height z, the derivative with respect to z of the floor-to-wall exchange length (w + z − √(w² + z²))/2 equals the normalized sticking flux density fs = (1 − z/ell)/2. -/
theorem exchange_length_deriv_eq_normalized_sticking_flux (z w ell fs : ℝ) (hz : 0 < z) (hw : 0 < w) (eell : ell = √(w ^ 2 + z ^ 2))
    (efs : fs = (1 - z / ell) / 2) :
    deriv (fun z ↦ (w + z - √(w ^ 2 + z ^ 2)) / 2) z = fs := by
  subst efs eell
  have hder : HasDerivAt (fun z ↦ (w + z - √(w ^ 2 + z ^ 2)) / 2) _ z :=
    (((hasDerivAt_id' _).const_add w).fun_sub ((((hasDerivAt_id' _).fun_pow 2).const_add (w ^ 2)).sqrt (by positivity))).div_const 2
  rw [hder.deriv]
  ring

/-- For positive floor width w and height z, the derivative with respect to z of the normalized sticking flux density (1 − z/√(w² + z²))/2 equals −w²/(2 ell³). -/
theorem normalized_sticking_flux_slope (z w ell : ℝ) (hz : 0 < z) (hw : 0 < w) (eell : ell = √(w ^ 2 + z ^ 2)) :
    deriv (fun z ↦ (1 - z / √(w ^ 2 + z ^ 2)) / 2) z = (-w ^ 2) / (2 * ell ^ 3) := by
  subst eell
  have hder : HasDerivAt (fun z ↦ (1 - z / √(w ^ 2 + z ^ 2)) / 2) _ z :=
    (((hasDerivAt_id' _).fun_div ((((hasDerivAt_id' _).fun_pow 2).const_add (w ^ 2)).sqrt (by positivity)) (by positivity)).const_sub 1).div_const 2
  rw [hder.deriv]
  field_simp
  rw [Real.sq_sqrt (by positivity)]
  ring

end RedepositionProfileOnTheSidewallOf
